import Mathlib

/-!
# Capture of silicon interstitials in a carbon-rich barrier

Silicon interstitials diffuse with diffusivity Ds through a Si:C barrier and are captured permanently by immobile carbon atoms. The state is steady, and the density N of unfilled traps is constant.

Around a single carbon atom, the interstitial concentration at distance rho from its centre is taken as C0·(1 − rc/rho), where rc is the capture radius and C0 the concentration far from the atom.

Across the barrier, x is the depth below the upper face and w the thickness. The lower face is a perfect sink, and the concentration is taken as Bs·sinh((w − x)/ell), with the constant Bs set by the supply. The decay length ell is defined by 1/ell² = 4π·rc·N, so that the capture rate per unit volume is Ds/ell² times the concentration. The downward flux is −Ds times the derivative of the concentration with respect to x.
-/

open Real

namespace CaptureOfSiliconInterstitialsInA

/-- For the concentration profile C0·(1 − rc/rho) around a carbon atom, the inward diffusive flux at the capture radius times the area of the capture sphere equals 4π·rc·Ds·C0. -/
theorem capture_rate_of_one_carbon_atom (C0 rc Ds : ℝ) (hC0 : 0 < C0) (hrc : 0 < rc) (hDs : 0 < Ds) :
    4 * π * rc ^ 2 * Ds * deriv (fun rho ↦ C0 * (1 - rc / rho)) rc = 4 * π * rc * Ds * C0 := by
  have hder : HasDerivAt (fun rho ↦ C0 * (1 - rc / rho)) _ rc :=
    (((hasDerivAt_const _ rc).fun_div (hasDerivAt_id' _) (by positivity)).const_sub 1).const_mul C0
  rw [hder.deriv]
  field_simp
  ring

/-- For the sinh profile in the barrier, the capture rate per unit volume at the upper face, divided by the flux entering there, equals tanh(w/ell)/ell. -/
theorem capture_rate_per_entering_flux_at_upper_face (w ell Bs Ds : ℝ) (hw : 0 < w) (hell : 0 < ell) (hBs : 0 < Bs) (hDs : 0 < Ds)
    (hne : (-Ds) * deriv (fun x ↦ Bs * sinh ((w - x) / ell)) 0 ≠ 0) :
    Ds * (Bs * sinh ((w - 0) / ell)) / ell ^ 2 / ((-Ds) * deriv (fun x ↦ Bs * sinh ((w - x) / ell)) 0) = tanh (w / ell) / ell := by
  have hder : HasDerivAt (fun x ↦ Bs * sinh ((w - x) / ell)) _ 0 :=
    (((hasDerivAt_id' _).const_sub w).div_const ell).sinh.const_mul Bs
  rw [hder.deriv]
  simp only [Real.sinh_eq, Real.cosh_eq, Real.tanh_eq_sinh_div_cosh]
  field_simp
  ring

end CaptureOfSiliconInterstitialsInA
